import Mathlib

/-!
# Load and contact stiffness of a conical indenter

A cone is pressed quasi-statically onto a flat specimen. Both bodies are homogeneous, isotropic and linearly elastic, and are treated as half-spaces with small surface slopes, without friction or adhesion. At first touch, the gap at distance r from the axis is ks·r, so ks is the slope of the cone's flank relative to the specimen surface. Em is the reduced modulus, 1/Em = (1 − ν₁²)/E₁ + (1 − ν₂²)/E₂, formed from the bodies' Young's moduli E₁, E₂ and Poisson's ratios ν₁, ν₂. The contact radius is a. The depth hs is the approach of distant points of the two bodies, counted from first touch. The quantities a, Em and ks are positive.

The elastic contact solution is taken as given: contact radius a corresponds to depth π·ks·a/2 and load π·Em·ks·a²/2. The contact stiffness is the derivative of the load with respect to hs.
-/

open Real

namespace LoadAndContactStiffnessOfA

/-- At the depth hs = π·ks·a/2, the cone's load written in terms of depth, 2·Em·hs²/(π·ks), equals the load written in terms of contact radius, π·Em·ks·a²/2. -/
theorem cone_load_in_depth_eq_load_in_contact_radius (a Em ks : ℝ) (ha : 0 < a) (hEm : 0 < Em) (hks : 0 < ks) :
    2 * Em * (π * ks * a / 2) ^ 2 / (π * ks) = π * Em * ks * a ^ 2 / 2 := by
  field_simp

/-- The derivative of the cone's load 2·Em·hs²/(π·ks) with respect to the depth hs, taken at hs = π·ks·a/2, equals 2·Em·a. -/
theorem cone_stiffness_eq_twice_reduced_modulus_mul_contact_radius (a Em ks : ℝ) (ha : 0 < a) (hEm : 0 < Em) (hks : 0 < ks) :
    deriv (fun hs ↦ 2 * Em * hs ^ 2 / (π * ks)) (π * ks * a / 2) = 2 * Em * a := by
  have hder : HasDerivAt (fun hs ↦ 2 * Em * hs ^ 2 / (π * ks)) _ (π * ks * a / 2) :=
    (((hasDerivAt_id' _).fun_pow 2).const_mul (2 * Em)).div_const (π * ks)
  rw [hder.deriv]
  field_simp
  ring

end LoadAndContactStiffnessOfA
